import Mathlib

/-!
# Surface coverage and yield in chemically assisted sputtering

A flat target receives constant fluxes gn of reactive neutral atoms and gi of ions (per area and time). It has sig adsorption sites per area, each holding at most one reactive atom. A neutral sticks with probability st on an empty site and never on an occupied one. An ion removes on average y0 target atoms at full coverage, and proportionally fewer at partial coverage. Each removed target atom carries away x adsorbed reactive atoms, their only loss. The occupied fraction of sites is th at time t, th0 at t = 0 and thinf in the steady state; tauz is its relaxation time. Ys is the steady yield (target atoms removed per ion), Ya and Yb its values at neutral-to-ion flux ratios ra and rb, nz the number density of target atoms and uz the steady recession speed of the surface.
-/

open Real

namespace SurfaceCoverageAndYieldInChemically

/-- The coverage that relaxes exponentially to its steady value satisfies the balance of adsorbed atoms: the rate of change of their areal density is the uptake on empty sites minus the removal by ions. -/
theorem exponential_coverage_satisfies_site_balance (st x sig gn gi y0 t th0 tauz thinf th : ℝ) (hst : 0 < st) (hx : 0 < x) (hsig : 0 < sig)
    (hgn : 0 < gn) (hgi : 0 < gi) (hy0 : 0 < y0) (ht : 0 < t) (hth0 : 0 < th0)
    (etauz : tauz = sig / (st * gn + x * y0 * gi))
    (ethinf : thinf = st * gn / (st * gn + x * y0 * gi))
    (eth : th = thinf + (th0 - thinf) * exp ((-t) / tauz)) :
    sig * deriv (fun t ↦ st * gn / (st * gn + x * y0 * gi) + (th0 - st * gn / (st * gn + x * y0 * gi)) * exp ((-t) / (sig / (st * gn + x * y0 * gi)))) t = st * gn * (1 - th) - x * y0 * gi * th := by
  subst eth ethinf etauz
  have hder : HasDerivAt (fun t ↦ st * gn / (st * gn + x * y0 * gi) + (th0 - st * gn / (st * gn + x * y0 * gi)) * exp ((-t) / (sig / (st * gn + x * y0 * gi)))) _ t :=
    (((hasDerivAt_id' _).fun_neg.div_const (sig / (st * gn + x * y0 * gi))).exp.const_mul (th0 - st * gn / (st * gn + x * y0 * gi))).const_add (st * gn / (st * gn + x * y0 * gi))
  rw [hder.deriv]
  field_simp
  ring

/-- At time zero the exponential expression for the coverage equals the initial coverage th0. -/
theorem exponential_coverage_at_time_zero (st x sig gn gi y0 th0 : ℝ) (hst : 0 < st) (hx : 0 < x) (hsig : 0 < sig) (hgn : 0 < gn)
    (hgi : 0 < gi) (hy0 : 0 < y0) (hth0 : 0 < th0) :
    st * gn / (st * gn + x * y0 * gi) + (th0 - st * gn / (st * gn + x * y0 * gi)) * exp ((-0) / (sig / (st * gn + x * y0 * gi))) = th0 := by
  norm_num

/-- In the steady state, the ratio of reactive atoms carried away with the removed target atoms to reactive atoms arriving equals the sticking probability times the fraction of empty sites. -/
theorem used_fraction_of_neutrals_eq_sticking_on_empty_sites (st x gn gi y0 Ys thinf : ℝ) (hst : 0 < st) (hx : 0 < x) (hgn : 0 < gn) (hgi : 0 < gi)
    (hy0 : 0 < y0) (eYs : Ys = y0 / (1 + x * y0 * gi / (st * gn)))
    (ethinf : thinf = st * gn / (st * gn + x * y0 * gi)) :
    x * Ys * gi / gn = st * (1 - thinf) := by
  subst ethinf eYs
  field_simp
  ring

/-- The excess removal after a fully covered start, gi·y0·tauz·(1 − thinf) target atoms per area, equals sig/x times the square of the steady fraction of empty sites. -/
theorem excess_removal_eq_square_of_empty_fraction (st x sig gn gi y0 tauz thinf : ℝ) (hst : 0 < st) (hx : 0 < x) (hsig : 0 < sig)
    (hgn : 0 < gn) (hgi : 0 < gi) (hy0 : 0 < y0)
    (etauz : tauz = sig / (st * gn + x * y0 * gi))
    (ethinf : thinf = st * gn / (st * gn + x * y0 * gi)) :
    gi * y0 * tauz * (1 - thinf) = sig * (1 - thinf) ^ 2 / x := by
  subst ethinf etauz
  field_simp
  ring

/-- The deficit in neutral uptake after a fully covered start, st·gn·tauz·(1 − thinf), equals the site density times the steady fractions of occupied and empty sites. -/
theorem uptake_deficit_eq_site_density_times_coverage_factors (st x sig gn gi y0 tauz thinf : ℝ) (hst : 0 < st) (hx : 0 < x) (hsig : 0 < sig)
    (hgn : 0 < gn) (hgi : 0 < gi) (hy0 : 0 < y0)
    (etauz : tauz = sig / (st * gn + x * y0 * gi))
    (ethinf : thinf = st * gn / (st * gn + x * y0 * gi)) :
    st * gn * tauz * (1 - thinf) = sig * thinf * (1 - thinf) := by
  subst ethinf etauz
  ring

/-- The steady yields at two different flux ratios, with the same ion flux, determine the quotient x/st through the difference of their reciprocals. -/
theorem removal_to_sticking_ratio_from_two_yields (st x gi y0 ra rb Ya Yb : ℝ) (hst : 0 < st) (hx : 0 < x) (hgi : 0 < gi) (hy0 : 0 < y0)
    (hra : 0 < ra) (hrb : 0 < rb) (hne : rb - ra ≠ 0)
    (eYa : Ya = y0 / (1 + x * y0 * gi / (st * (ra * gi))))
    (eYb : Yb = y0 / (1 + x * y0 * gi / (st * (rb * gi)))) :
    ra * rb * (1 / Ya - 1 / Yb) / (rb - ra) = x / st := by
  subst eYb eYa
  field_simp
  ring

/-- The recession speed written with the sum of an ion term and a neutral term equals the ion flux times the steady yield, divided by the number density of the target. -/
theorem recession_speed_eq_ion_flux_times_yield_over_density (st x gn gi y0 nz Ys uz : ℝ) (hst : 0 < st) (hx : 0 < x) (hgn : 0 < gn) (hgi : 0 < gi)
    (hy0 : 0 < y0) (hnz : 0 < nz) (eYs : Ys = y0 / (1 + x * y0 * gi / (st * gn)))
    (euz : uz = 1 / (nz * (1 / (y0 * gi) + x / (st * gn)))) :
    uz = gi * Ys / nz := by
  subst euz eYs
  field_simp

/-- The logarithmic derivative of the recession speed with respect to the logarithm of the ion flux, at fixed neutral flux, equals the steady coverage. -/
theorem relative_response_to_ion_flux_eq_steady_coverage (st x gn gi y0 nz thinf uz : ℝ) (hst : 0 < st) (hx : 0 < x) (hgn : 0 < gn) (hgi : 0 < gi)
    (hy0 : 0 < y0) (hnz : 0 < nz) (ethinf : thinf = st * gn / (st * gn + x * y0 * gi))
    (euz : uz = 1 / (nz * (1 / (y0 * gi) + x / (st * gn)))) :
    gi * deriv (fun gi ↦ 1 / (nz * (1 / (y0 * gi) + x / (st * gn)))) gi / uz = thinf := by
  subst euz ethinf
  have hder : HasDerivAt (fun gi ↦ 1 / (nz * (1 / (y0 * gi) + x / (st * gn)))) _ gi :=
    (hasDerivAt_const _ 1).fun_div ((((hasDerivAt_const _ 1).fun_div ((hasDerivAt_id' _).const_mul y0) (by positivity)).add_const (x / (st * gn))).const_mul nz) (by positivity)
  rw [hder.deriv]
  field_simp
  ring

/-- The logarithmic derivative of the recession speed with respect to the logarithm of the neutral flux, at fixed ion flux, equals the steady fraction of empty sites. -/
theorem relative_response_to_neutral_flux_eq_empty_fraction (st x gn gi y0 nz thinf uz : ℝ) (hst : 0 < st) (hx : 0 < x) (hgn : 0 < gn) (hgi : 0 < gi)
    (hy0 : 0 < y0) (hnz : 0 < nz) (ethinf : thinf = st * gn / (st * gn + x * y0 * gi))
    (euz : uz = 1 / (nz * (1 / (y0 * gi) + x / (st * gn)))) :
    gn * deriv (fun gn ↦ 1 / (nz * (1 / (y0 * gi) + x / (st * gn)))) gn / uz = 1 - thinf := by
  subst euz ethinf
  have hder : HasDerivAt (fun gn ↦ 1 / (nz * (1 / (y0 * gi) + x / (st * gn)))) _ gn :=
    (hasDerivAt_const _ 1).fun_div ((((hasDerivAt_const _ x).fun_div ((hasDerivAt_id' _).const_mul st) (by positivity)).const_add (1 / (y0 * gi))).const_mul nz) (by positivity)
  rw [hder.deriv]
  field_simp
  ring

end SurfaceCoverageAndYieldInChemically
